import Mathlib

/-!
# Voltage-selection window for magnetic tunnel junctions on a shared spin-orbit line

Magnetic tunnel junctions share one spin-orbit line and current density J; a gate voltage selects cells by lowering their anisotropy. Each free layer is a perpendicular macrospin with magnetization Ms, thickness tf, effective anisotropy Kf and damping-like efficiency et; hb is ħ, ee the elementary charge. Neglecting thermal activation, in-plane fields, field-like and tunnel-current torques, an ungated cell switches when the damping-like field hb·et·J/(2·ee·Ms·tf) reaches half the anisotropy field 2·Kf/Ms. The mean ungated threshold is J₀; the gate multiplies every threshold by 1−v. The inverse efficiency varies between cells with relative standard deviation s. Writing selected cells up to k standard deviations above their mean threshold, while sparing unselected cells down to q below theirs, requires J₀(1+k·s)(1−v) < J < J₀(1−q·s). Below, v_min denotes (k+q)·s/(1+k·s), and ep is 1−q·s, the relative distance of s from the spread ceiling 1/q.
-/

open Real

namespace VoltageSelectionWindowForMagneticTunnel

/-- At the current density J₀ = 2·ee·Kf·tf/(hb·et), the damping-like field equals half the anisotropy field 2·Kf/Ms. -/
theorem damping_like_field_at_threshold_eq_half_anisotropy_field (Ms tf Kf hb ee et : ℝ) (hMs : 0 < Ms) (htf : 0 < tf) (hKf : 0 < Kf) (hhb : 0 < hb)
    (hee : 0 < ee) (het : 0 < et) :
    hb * et * (2 * ee * Kf * tf / (hb * et)) / (2 * ee * Ms * tf) = 2 * Kf / Ms / 2 := by
  field_simp

/-- In units of J₀, the upper edge 1−q·s of the current window minus its lower edge (1+k·s)(1−v) equals (1+k·s)(v−v_min). -/
theorem window_width_linear_in_gate_strength (k q s v : ℝ) (hk : 0 < k) (hq : 0 < q) (hs : 0 < s) (hv : 0 < v) :
    1 - q * s - (1 + k * s) * (1 - v) = (1 + k * s) * (v - (k + q) * s / (1 + k * s)) := by
  field_simp
  ring

/-- The factor 1−v_min equals (1−q·s)/(1+k·s), the ratio of the ungated thresholds q standard deviations below and k standard deviations above the mean. -/
theorem one_sub_v_min_eq_tail_threshold_ratio (k q s : ℝ) (hk : 0 < k) (hq : 0 < q) (hs : 0 < s) :
    1 - (k + q) * s / (1 + k * s) = (1 - q * s) / (1 + k * s) := by
  field_simp
  ring

/-- For the spread s = (1−ep)/q with ep > 0, the factor 1−v_min equals q·ep/(k+q−k·ep), provided the denominators are nonzero. -/
theorem one_sub_v_min_in_terms_of_distance_to_ceiling (k q ep : ℝ) (hk : 0 < k) (hq : 0 < q) (hep : 0 < ep) (hne : 1 + k * ((1 - ep) / q) ≠ 0)
    (hne1 : k + q - k * ep ≠ 0) :
    1 - (k + q) * ((1 - ep) / q) / (1 + k * ((1 - ep) / q)) = q * ep / (k + q - k * ep) := by
  grind

end VoltageSelectionWindowForMagneticTunnel
